import Mathlib

/-!
# Steps in the Korringa relaxation rate of a free-electron metal

Nuclear spins in a metal relax by flip-flops with conduction electrons through the Fermi contact interaction. The electrons are independent and in thermal equilibrium, with Fermi function f = 1/(exp y + 1), where y = (E − μ)/(k_B T) is the energy measured from the chemical potential μ in units of k_B T. For nuclear spin jj (I) and magnetic quantum number mm (m), the golden-rule rates for m → m ± 1 are taken as w[I(I+1) − m(m±1)], with a common factor w, at lowest order in ħω/(k_B T), ω being the nuclear resonance frequency. For the free-electron band, vv is the volume per atom and en is the energy above the band bottom, in units with ħ = mₑ = 1. The number of states per atom below en, counting both spin directions, is taken as Z = vv·(√(2·en))³/(3π²).
-/

open Real

namespace StepsInTheKorringaRelaxationRate

/-- Minus the derivative of the Fermi function with respect to the reduced energy y equals f(1 − f), the probability that a state is occupied times the probability that a state of the same energy is empty. -/
theorem neg_deriv_fermi_eq_occupied_mul_empty (y : ℝ) :
    -deriv (fun y ↦ 1 / (exp y + 1)) y = 1 / (exp y + 1) * (1 - 1 / (exp y + 1)) := by
  have hder : HasDerivAt (fun y ↦ 1 / (exp y + 1)) _ y :=
    (hasDerivAt_const _ 1).fun_div ((hasDerivAt_id' _).exp.add_const 1) (by positivity)
  rw [hder.deriv]
  field_simp
  ring

/-- The spin factor I(I+1) − m(m+1) of the transition m → m + 1 minus the spin factor I(I+1) − m(m−1) of the transition m → m − 1 equals −2m. -/
theorem raising_sub_lowering_rate_factor_eq_neg_two_m (mm jj : ℝ) (hjj : 0 < jj) :
    jj * (jj + 1) - mm * (mm + 1) - (jj * (jj + 1) - mm * (mm - 1)) = (-2) * mm := by
  ring

/-- For positive volume and energy, the free-electron density of states per atom and per spin direction, half the derivative of the state count Z with respect to the energy en, equals 3Z/(4·en). -/
theorem free_electron_density_of_states_per_spin (vv en : ℝ) (hvv : 0 < vv) (hen : 0 < en) :
    deriv (fun en ↦ vv * (√(2 * en)) ^ 3 / (3 * π ^ 2)) en / 2 = 3 * (vv * (√(2 * en)) ^ 3 / (3 * π ^ 2)) / (4 * en) := by
  have hder : HasDerivAt (fun en ↦ vv * (√(2 * en)) ^ 3 / (3 * π ^ 2)) _ en :=
    (((((hasDerivAt_id' _).const_mul 2).sqrt (by positivity)).fun_pow 3).const_mul vv).div_const (3 * π ^ 2)
  rw [hder.deriv]
  grind

end StepsInTheKorringaRelaxationRate
